import Mathlib

/-!
# Electron gas: an exchange-integral identity and pressure from uniform dilation

Electrons at zero temperature fill plane-wave states up to the Fermi wavevector, in a uniform neutralising background.

In the exchange integral, x > 0 is the Fermi wavevector times the distance between two points, and f1 = (sin x − x cos x)/x² is the spherical Bessel function j₁(x). The function j₀(x) is sin x/x.

For the pressure, every length is stretched by the factor lam. V is the volume, s the kinetic energy and k the total Coulomb energy, all at lam = 1. The stretched system has volume V·lam³ and energy s/lam² + k/lam. The pressure is minus the derivative of energy with respect to volume, written as a quotient of derivatives with respect to lam. V, s and k are assumed positive, so the negative exchange energy of the electron gas is not covered as a value of k.
-/

open Real

namespace ElectronGasAnExchangeIntegralIdentity

/-- The derivative of j₀² + j₁² with respect to x is −4j₁²/x. -/
theorem deriv_j0_sq_add_j1_sq (x f1 : ℝ) (hx : 0 < x) (ef1 : f1 = (sin x - x * cos x) / x ^ 2) :
    deriv (fun x ↦ (sin x / x) ^ 2 + ((sin x - x * cos x) / x ^ 2) ^ 2) x = (-4) * f1 ^ 2 / x := by
  subst ef1
  have hder : HasDerivAt (fun x ↦ (sin x / x) ^ 2 + ((sin x - x * cos x) / x ^ 2) ^ 2) _ x :=
    (((hasDerivAt_id' _).sin.fun_div (hasDerivAt_id' _) (by positivity)).fun_pow 2).fun_add ((((hasDerivAt_id' _).sin.fun_sub ((hasDerivAt_id' _).fun_mul (hasDerivAt_id' _).cos)).fun_div ((hasDerivAt_id' _).fun_pow 2) (by positivity)).fun_pow 2)
  rw [hder.deriv]
  grind

/-- For kinetic energy scaling as 1/lam² and Coulomb energy scaling as 1/lam, the pressure at lam = 1 is (2s + k)/(3V). -/
theorem pressure_from_uniform_dilation (k s V : ℝ) (hk : 0 < k) (hs : 0 < s) (hV : 0 < V)
    (hne : deriv (fun lam ↦ V * lam ^ 3) 1 ≠ 0) :
    (-deriv (fun lam ↦ s / lam ^ 2 + k / lam) 1) / deriv (fun lam ↦ V * lam ^ 3) 1 = (2 * s + k) / (3 * V) := by
  have hder1 : HasDerivAt (fun lam ↦ s / lam ^ 2 + k / lam) _ 1 :=
    ((hasDerivAt_const _ s).fun_div ((hasDerivAt_id' _).fun_pow 2) (by positivity)).fun_add ((hasDerivAt_const _ k).fun_div (hasDerivAt_id' _) (by positivity))
  have hder2 : HasDerivAt (fun lam ↦ V * lam ^ 3) _ 1 :=
    ((hasDerivAt_id' _).fun_pow 3).const_mul V
  rw [hder1.deriv, hder2.deriv]
  ring

end ElectronGasAnExchangeIntegralIdentity
